import Mathlib

/-!
# H₃⁺ and H₂⁺ in a hydrogen plasma: mistaking the flux ratio for the density ratio

In a steady hydrogen plasma, ionisation makes H₂⁺, which either reaches the wall (rate wa per ion) or converts by H₂⁺ + H₂ → H₃⁺ + H (rate kn per ion: rate coefficient k times H₂ density n). H₃⁺ arises only by conversion and is lost only to the wall (rate wb per ion). Each ion's wall flux is its wall-loss rate times its density times plasma volume over wall area.

Here rr = kn/wa and bb = wb/wa; q = kn·n₂ is the H₃⁺ production per unit volume and time, n₂ being the H₂⁺ density; n3t is the H₃⁺ density at time tt.

The correct steady H₃⁺/H₂⁺ flux ratio is rr, so H₃⁺ has the flux share rr/(1+rr). A mistaken argument takes rr as the density ratio, obtaining the flux ratio bb·rr and the H₃⁺ share bb·rr/(1+bb·rr).
-/

open Real

namespace HAndHInAHydrogen

/-- The fraction (1 + bb·rr)/(1 + rr) of the ions made that the wall collects under the mistaken density ratio differs from one by the missing fraction rr(1 − bb)/(1 + rr). -/
theorem missing_ion_fraction_with_mistaken_density_ratio (rr bb : ℝ) (hrr : 0 < rr) (hbb : 0 < bb) :
    1 - (1 + bb * rr) / (1 + rr) = rr * (1 - bb) / (1 + rr) := by
  field_simp
  ring

/-- With q, wa and wb held fixed, the H₃⁺ density n3t = (q/wa)[wa/wb − (wa/wb − 1) exp(−wb·tt)] has time derivative q − wb·n3t, production minus wall loss, at every positive time tt. -/
theorem h3_density_transient_solves_rate_equation (wa wb q tt n3t : ℝ) (hwa : 0 < wa) (hwb : 0 < wb) (hq : 0 < q) (htt : 0 < tt)
    (en3t : n3t = q / wa * (wa / wb - (wa / wb - 1) * exp ((-wb) * tt))) :
    deriv (fun tt ↦ q / wa * (wa / wb - (wa / wb - 1) * exp ((-wb) * tt))) tt = q - wb * n3t := by
  subst en3t
  have hder : HasDerivAt (fun tt ↦ q / wa * (wa / wb - (wa / wb - 1) * exp ((-wb) * tt))) _ tt :=
    ((((hasDerivAt_id' _).const_mul (-wb)).exp.const_mul (wa / wb - 1)).const_sub (wa / wb)).const_mul (q / wa)
  rw [hder.deriv]
  field_simp
  ring

/-- At time zero, the H₃⁺ density (q/wa)[wa/wb − (wa/wb − 1) exp(−wb·tt)] equals q/wa, the value that the mistaken argument assigns to it. -/
theorem h3_density_transient_starts_at_mistaken_density (wa wb q : ℝ) (hwa : 0 < wa) (hwb : 0 < wb) (hq : 0 < q) :
    q / wa * (wa / wb - (wa / wb - 1) * exp ((-wb) * 0)) = q / wa := by
  norm_num

/-- The mistaken H₃⁺ share of the ion flux has the signed error −(1 − bb)/(1 + bb·rr) relative to the correct share. -/
theorem relative_error_of_h3_flux_share (rr bb : ℝ) (hrr : 0 < rr) (hbb : 0 < bb) :
    bb * rr / (1 + bb * rr) / (rr / (1 + rr)) - 1 = (-(1 - bb)) / (1 + bb * rr) := by
  field_simp
  ring

/-- The mistaken H₂⁺ share of the ion flux, one minus the mistaken H₃⁺ share, has the signed error rr(1 − bb)/(1 + bb·rr) relative to the correct H₂⁺ share. -/
theorem relative_error_of_h2_flux_share (rr bb : ℝ) (hrr : 0 < rr) (hbb : 0 < bb) (hne : 1 - rr / (1 + rr) ≠ 0) :
    (1 - bb * rr / (1 + bb * rr)) / (1 - rr / (1 + rr)) - 1 = rr * (1 - bb) / (1 + bb * rr) := by
  field_simp
  ring

/-- Weighting the two atoms of H₂⁺ and the three of H₃⁺ by their correct flux shares, 1/(1 + rr) and rr/(1 + rr), gives a mean number of hydrogen atoms per arriving ion equal to two plus the H₃⁺ share. -/
theorem mean_atoms_per_ion_eq_two_plus_h3_share (rr : ℝ) (hrr : 0 < rr) :
    2 / (1 + rr) + 3 * rr / (1 + rr) = 2 + rr / (1 + rr) := by
  field_simp
  ring

end HAndHInAHydrogen
